import Mathlib

/-!
# Thermopower with resonant impurity scattering

A Sn impurity in Bi₂Te₃ is modelled as a resonant level inside the valence band. Scattering is elastic, and the resistivities of independent mechanisms add at each electron energy en. In the Mott formula the thermopower is proportional to the derivative of ln σ with respect to en, taken at the chemical potential, where σ is the conductivity at energy en.

The chemical potential is muc, and tt is the thermal energy k_BT. The resonance has centre ed and half-width dw, and its conductivity alone is proportional to (en − ed)² + dw². Its resistivity is rho1, in units of its peak value. A second mechanism has the resistivity rho2 = r·exp(−s·en) in the same units, so r is its value at en = 0 and s is minus the derivative of ln rho2 with respect to en.
-/

open Real

namespace ThermopowerWithResonantImpurityScattering

/-- The derivative of the Fermi function with respect to the thermal energy k_BT equals −(E − μ)/k_BT times its derivative with respect to the electron energy E, where μ is the chemical potential. -/
theorem fermi_deriv_thermal_energy_eq_deriv_energy (en muc tt : ℝ) (htt : 0 < tt) :
    deriv (fun tt ↦ 1 / (exp ((en - muc) / tt) + 1)) tt = (-(en - muc)) / tt * deriv (fun en ↦ 1 / (exp ((en - muc) / tt) + 1)) en := by
  have hder1 : HasDerivAt (fun tt ↦ 1 / (exp ((en - muc) / tt) + 1)) _ tt :=
    (hasDerivAt_const _ 1).fun_div (((hasDerivAt_const _ (en - muc)).fun_div (hasDerivAt_id' _) (by positivity)).exp.add_const 1) (by positivity)
  have hder2 : HasDerivAt (fun en ↦ 1 / (exp ((en - muc) / tt) + 1)) _ en :=
    (hasDerivAt_const _ 1).fun_div ((((hasDerivAt_id' _).sub_const muc).div_const tt).exp.add_const 1) (by positivity)
  rw [hder1.deriv, hder2.deriv]
  ring

/-- For resonant scattering alone, with centre E_d and half-width Δ, the derivative of ln σ with respect to energy is 2(E − E_d)/[(E − E_d)² + Δ²]. -/
theorem log_deriv_resonant_conductivity (en ed dw : ℝ) (hdw : 0 < dw) (hne : (en - ed) ^ 2 + dw ^ 2 ≠ 0) :
    deriv (fun en ↦ log ((en - ed) ^ 2 + dw ^ 2)) en = 2 * (en - ed) / ((en - ed) ^ 2 + dw ^ 2) := by
  have hder : HasDerivAt (fun en ↦ log ((en - ed) ^ 2 + dw ^ 2)) _ en :=
    ((((hasDerivAt_id' _).sub_const ed).fun_pow 2).add_const (dw ^ 2)).log hne
  rw [hder.deriv]
  ring

/-- For a resonant resistivity plus one that falls exponentially with energy, −d ln ρ/dE of the total is the average of the values for the two mechanisms, weighted by their resistivities. This is the Nordheim–Gorter rule for this pair, with the common prefactor of the thermopowers left out. -/
theorem nordheim_gorter_resonant_and_exponential (en ed dw r s rho1 rho2 : ℝ) (hdw : 0 < dw) (hr : 0 < r) (hs : 0 < s)
    (hne : (en - ed) ^ 2 + dw ^ 2 ≠ 0) (hne1 : rho1 + rho2 ≠ 0)
    (erho1 : rho1 = dw ^ 2 / ((en - ed) ^ 2 + dw ^ 2)) (erho2 : rho2 = r * exp ((-s) * en)) :
    -deriv (fun en ↦ log (dw ^ 2 / ((en - ed) ^ 2 + dw ^ 2) + r * exp ((-s) * en))) en = (rho1 * (-deriv (fun en ↦ log (dw ^ 2 / ((en - ed) ^ 2 + dw ^ 2))) en) + rho2 * (-deriv (fun en ↦ log (r * exp ((-s) * en))) en)) / (rho1 + rho2) := by
  subst erho2 erho1
  have hder1 : HasDerivAt (fun en ↦ log (dw ^ 2 / ((en - ed) ^ 2 + dw ^ 2) + r * exp ((-s) * en))) _ en :=
    (((hasDerivAt_const _ (dw ^ 2)).fun_div ((((hasDerivAt_id' _).sub_const ed).fun_pow 2).add_const (dw ^ 2)) hne).fun_add (((hasDerivAt_id' _).const_mul (-s)).exp.const_mul r)).log (by positivity)
  have hder2 : HasDerivAt (fun en ↦ log (dw ^ 2 / ((en - ed) ^ 2 + dw ^ 2))) _ en :=
    ((hasDerivAt_const _ (dw ^ 2)).fun_div ((((hasDerivAt_id' _).sub_const ed).fun_pow 2).add_const (dw ^ 2)) hne).log (by positivity)
  have hder3 : HasDerivAt (fun en ↦ log (r * exp ((-s) * en))) _ en :=
    (((hasDerivAt_id' _).const_mul (-s)).exp.const_mul r).log (by positivity)
  rw [hder1.deriv, hder2.deriv, hder3.deriv]
  field_simp
  ring

end ThermopowerWithResonantImpurityScattering
